import Mathlib

/-!
# Resistance rise after a void spans a lined copper line

A void spans the copper core of a line at its cathode end, forcing the current through the liner. Conduction is ohmic and one-dimensional; current and temperature are constant. Copper atoms drift, without back stress, into a sink at the anode.

sm and sb are the resistances per unit length of core and liner, sk = sb/sm, and spar is their parallel value. sL is the line length, s0 the void length at spanning, st the time since spanning, sv the drift speed, at which the void lengthens, and sx the resistance rise since spanning divided by the void-free resistance. sI is the current, smob the drift speed per unit electric field, sA the core's cross-sectional area, sOm the volume per atom, sD the atomic diffusivity, sF the electron-wind force per atom, sth the thermal energy k_BT, and sz the position along that force.
-/

open Real

namespace ResistanceRiseAfterAVoidSpans

/-- Core and liner in parallel have the resistance per unit length sb/(1 + sk). -/
theorem intact_resistance_per_length (sm sb sk : ℝ) (hsm : 0 < sm) (hsb : 0 < sb) (esk : sk = sb / sm) :
    1 / (1 / sm + 1 / sb) = sb / (1 + sk) := by
  subst esk
  field_simp
  ring

/-- The ratio spar/sb, which is the liner's share of the current in an intact section, equals 1/(1 + sk). -/
theorem liner_current_fraction (sm sb sk spar : ℝ) (hsm : 0 < sm) (hsb : 0 < sb) (esk : sk = sb / sm)
    (espar : spar = sm * sb / (sm + sb)) :
    spar / sb = 1 / (1 + sk) := by
  subst espar esk
  field_simp

/-- The resistance per unit length of a voided section exceeds that of an intact section by sk·spar. -/
theorem added_resistance_per_voided_length (sm sb sk spar : ℝ) (hsm : 0 < sm) (hsb : 0 < sb) (esk : sk = sb / sm)
    (espar : spar = sm * sb / (sm + sb)) :
    sb - spar = sk * spar := by
  subst espar esk
  field_simp
  ring

/-- For the Boltzmann concentration profile exp(sF·sz/sth), the diffusivity times the concentration gradient equals the concentration times the Einstein drift speed sD·sF/sth. -/
theorem diffusion_balances_drift_in_boltzmann_profile (sD sF sth sz : ℝ) (hsD : 0 < sD) (hsF : 0 < sF) (hsth : 0 < sth) (hsz : 0 < sz) :
    sD * deriv (fun sz ↦ exp (sF * sz / sth)) sz = sD * sF / sth * exp (sF * sz / sth) := by
  have hder : HasDerivAt (fun sz ↦ exp (sF * sz / sth)) _ sz :=
    (((hasDerivAt_id' _).const_mul sF).div_const sth).exp
  rw [hder.deriv]
  ring

/-- When the void lengthens at speed sv, the number of copper atoms in the line falls at the rate sA·sv/sOm. -/
theorem copper_atom_loss_rate (sL sv st s0 sA sOm : ℝ) (hsL : 0 < sL) (hsv : 0 < sv) (hst : 0 < st) (hs0 : 0 < s0)
    (hsA : 0 < sA) (hsOm : 0 < sOm) :
    deriv (fun st ↦ sA * (sL - s0 - sv * st) / sOm) st = (-sA) * sv / sOm := by
  have hder : HasDerivAt (fun st ↦ sA * (sL - s0 - sv * st) / sOm) _ st :=
    ((((hasDerivAt_id' _).const_mul sv).const_sub (sL - s0)).const_mul sA).div_const sOm
  rw [hder.deriv]
  ring

/-- With a length s0 + sv·st of bare liner in series with the intact remainder of the line, the resistance rises in time at the rate sv·sb·sk/(1 + sk). -/
theorem resistance_slope_after_spanning (sm sb sL sv st s0 sk : ℝ) (hsm : 0 < sm) (hsb : 0 < sb) (hsL : 0 < sL) (hsv : 0 < sv)
    (hst : 0 < st) (hs0 : 0 < s0) (esk : sk = sb / sm) :
    deriv (fun st ↦ sb * (s0 + sv * st) + (sL - s0 - sv * st) / (1 / sm + 1 / sb)) st = sv * sb * sk / (1 + sk) := by
  subst esk
  have hder : HasDerivAt (fun st ↦ sb * (s0 + sv * st) + (sL - s0 - sv * st) / (1 / sm + 1 / sb)) _ st :=
    ((((hasDerivAt_id' _).const_mul sv).const_add s0).const_mul sb).fun_add ((((hasDerivAt_id' _).const_mul sv).const_sub (sL - s0)).div_const (1 / sm + 1 / sb))
  rw [hder.deriv]
  field_simp
  ring

/-- At the time sx·sL/(sk·sv) after spanning, the resistance exceeds its value at spanning by the fraction sx of the void-free resistance. -/
theorem time_to_given_fractional_rise (sm sb sL sv sx s0 sk : ℝ) (hsm : 0 < sm) (hsb : 0 < sb) (hsL : 0 < sL) (hsv : 0 < sv)
    (hsx : 0 < sx) (hs0 : 0 < s0) (esk : sk = sb / sm) :
    (sb * (s0 + sv * (sx * sL / (sk * sv))) + sm * sb / (sm + sb) * (sL - s0 - sv * (sx * sL / (sk * sv))) - sb * s0 - sm * sb / (sm + sb) * (sL - s0)) / (sm * sb / (sm + sb) * sL) = sx := by
  subst esk
  field_simp
  ring

/-- With the drift speed written as smob·sI·spar, the time to the fractional rise sx equals sx·sL·(1 + 1/sk)/(smob·sI·sb). -/
theorem rise_time_in_terms_of_current_and_liner (sm sb sL sx sI smob sk spar : ℝ) (hsm : 0 < sm) (hsb : 0 < sb) (hsL : 0 < sL)
    (hsx : 0 < sx) (hsI : 0 < sI) (hsmob : 0 < smob) (esk : sk = sb / sm)
    (espar : spar = sm * sb / (sm + sb)) :
    sx * sL / (sk * smob * sI * spar) = sx * sL * (1 + 1 / sk) / (smob * sI * sb) := by
  subst espar esk
  field_simp
  ring

/-- If the liner is left out of the intact section, the time derivative of the resistance is sv·(sb − sm). -/
theorem resistance_slope_neglecting_liner_in_intact_section (sm sb sL sv st s0 : ℝ) (hsm : 0 < sm) (hsb : 0 < sb) (hsL : 0 < sL) (hsv : 0 < sv)
    (hst : 0 < st) (hs0 : 0 < s0) :
    deriv (fun st ↦ sb * (s0 + sv * st) + sm * (sL - s0 - sv * st)) st = sv * (sb - sm) := by
  have hder : HasDerivAt (fun st ↦ sb * (s0 + sv * st) + sm * (sL - s0 - sv * st)) _ st :=
    ((((hasDerivAt_id' _).const_mul sv).const_add s0).const_mul sb).fun_add ((((hasDerivAt_id' _).const_mul sv).const_sub (sL - s0)).const_mul sm)
  rw [hder.deriv]
  ring

/-- At equal void growth speed, the ratio of the resistance slopes without and with the liner in the intact section, (sb − sm)/(sb − spar), equals 1 − 1/sk². -/
theorem ratio_of_simplified_to_full_slope (sm sb sk spar : ℝ) (hsm : 0 < sm) (hsb : 0 < sb) (hne : sb - spar ≠ 0)
    (esk : sk = sb / sm) (espar : spar = sm * sb / (sm + sb)) :
    (sb - sm) / (sb - spar) = 1 - 1 / sk ^ 2 := by
  subst espar esk
  grind

end ResistanceRiseAfterAVoidSpans
